import Mathlib

/-!
# Pressure exponent of charged oxygen dissolved in silica

Oxygen dissolves in silica as a species X with n atoms and charge −zq, releasing z holes (q: elementary charge). The gas is ideal, the temperature T fixed, the oxide neutral. Per unit volume, Nn counts X particles, Ms their sites, Ls hole states. x is the O₂ pressure over a reference pressure; dG is the standard reaction free energy over kT. For concentrations c of X and h of holes, dilute mass action reads c·h^z = K1·x^(n/2); without other charges h = zc.

In transport, cc is c, cd its depth derivative, DX and Dh the diffusivities of X and holes, obeying Einstein's relation. In the growth law, DX is instead the effective diffusivity, cc the surface concentration, t time, l0 the initial thickness, Nox the SiO₂ units per volume. With fixed negative centres of concentration y, each contributing one hole, u denotes c.
-/

open Real

namespace PressureExponentOfChargedOxygenDissolved

/-- With occupied fractions θ = Nn/Ms and η = z·Nn/Ls, the configurational terms ln(θ/(1−θ)) + z·ln(η/(1−η)) of the equilibrium condition have the derivative (1/(1−θ) + z/(1−η))/Nn with respect to Nn. -/
theorem derivative_of_configurational_terms (z Nn Ms Ls : ℝ) (hz : 0 < z) (hNn : 0 < Nn) (hMs : 0 < Ms) (hLs : 0 < Ls)
    (hne : Ms - Nn ≠ 0) (hne1 : Ls - z * Nn ≠ 0) (hne2 : 1 - Nn / Ms ≠ 0)
    (hne3 : 1 - z * Nn / Ls ≠ 0) :
    deriv (fun Nn ↦ log (Nn / (Ms - Nn)) + z * log (z * Nn / (Ls - z * Nn))) Nn = (1 / (1 - Nn / Ms) + z / (1 - z * Nn / Ls)) / Nn := by
  have hder : HasDerivAt (fun Nn ↦ log (Nn / (Ms - Nn)) + z * log (z * Nn / (Ls - z * Nn))) _ Nn :=
    (((hasDerivAt_id' _).fun_div ((hasDerivAt_id' _).const_sub Ms) hne).log (by positivity)).fun_add (((((hasDerivAt_id' _).const_mul z).fun_div (((hasDerivAt_id' _).const_mul z).const_sub Ls) hne1).log (by positivity)).const_mul z)
  rw [hder.deriv]
  field_simp
  ring

/-- The concentration given by ln c = (ln Ms + z·ln Ls − z·ln z − dG)/(1+z) + n·ln x/(2(1+z)) satisfies the dilute equilibrium condition ln(c/Ms) + z·ln(zc/Ls) = −dG + (n/2)·ln x. -/
theorem power_law_satisfies_dilute_equilibrium (n z x dG Ms Ls : ℝ) (hn : 0 < n) (hz : 0 < z) (hx : 0 < x) (hdG : 0 < dG) (hMs : 0 < Ms)
    (hLs : 0 < Ls) :
    (log Ms + z * log Ls - z * log z - dG) / (1 + z) + n * log x / (2 * (1 + z)) - log Ms + z * (log z + (log Ms + z * log Ls - z * log z - dG) / (1 + z) + n * log x / (2 * (1 + z)) - log Ls) = (-dG) + n * log x / 2 := by
  field_simp
  ring

/-- The concentration given by ln c = (ln K1 − z·ln z)/(1+z) + n·ln x/(2(1+z)) satisfies the logarithmic form of the mass-action relation c·(zc)^z = K1·x^(n/2). -/
theorem power_law_satisfies_mass_action (n z x K1 : ℝ) (hn : 0 < n) (hz : 0 < z) (hx : 0 < x) (hK1 : 0 < K1) :
    (log K1 - z * log z) / (1 + z) + n * log x / (2 * (1 + z)) + z * (log z + (log K1 - z * log z) / (1 + z) + n * log x / (2 * (1 + z))) = log K1 + n * log x / 2 := by
  field_simp
  ring

/-- The expression (n/2)·(1 − ⟨j⟩²/(⟨j⟩ + ⟨j²⟩)) for the pressure exponent of a mixture of states of charge −jq equals n/(2(1+z)) when ⟨j⟩ = z and ⟨j²⟩ = z², as for the single charge state j = z. -/
theorem slope_for_single_charge_state (n z : ℝ) (hn : 0 < n) (hz : 0 < z) :
    n / 2 * (1 - z ^ 2 / (z + z ^ 2)) = n / (2 * (1 + z)) := by
  field_simp
  ring

/-- With h = z·cc and the electric field E given by qE/kT = (Dh − DX)/(Dh + z·DX)·cd/cc, the drift-diffusion flux of holes is z times that of X, so no electric current flows. -/
theorem ambipolar_field_gives_zero_current (z DX Dh cc cd : ℝ) (hz : 0 < z) (hDX : 0 < DX) (hDh : 0 < Dh) (hcc : 0 < cc)
    (hcd : 0 < cd) :
    (-Dh) * (z * cd - z * cc * ((Dh - DX) / (Dh + z * DX) * cd / cc)) = z * ((-DX) * (cd + z * cc * ((Dh - DX) / (Dh + z * DX) * cd / cc))) := by
  field_simp
  ring

/-- In the field given by qE/kT = (Dh − DX)/(Dh + z·DX)·cd/cc, the drift-diffusion flux of X equals −cd times the effective diffusivity (1+z)·DX·Dh/(Dh + z·DX). -/
theorem ion_flux_has_effective_diffusivity (z DX Dh cc cd : ℝ) (hz : 0 < z) (hDX : 0 < DX) (hDh : 0 < Dh) (hcc : 0 < cc)
    (hcd : 0 < cd) :
    (-DX) * (cd + z * cc * ((Dh - DX) / (Dh + z * DX) * cd / cc)) = (-(1 + z)) * DX * Dh / (Dh + z * DX) * cd := by
  field_simp
  ring

/-- The thickness ℓ = √(l0² + B·t), with B = n·DX·cc/Nox, satisfies dℓ/dt = n·J/(2·Nox). Here J = DX·cc/ℓ is the quasi-steady flux through the film and DX is the effective diffusivity. -/
theorem parabolic_thickness_satisfies_growth_equation (n t DX cc Nox l0 : ℝ) (hn : 0 < n) (ht : 0 < t) (hDX : 0 < DX) (hcc : 0 < cc)
    (hNox : 0 < Nox) (hl0 : 0 < l0) :
    deriv (fun t ↦ √(l0 ^ 2 + n * DX * cc / Nox * t)) t = n * (DX * cc / √(l0 ^ 2 + n * DX * cc / Nox * t)) / (2 * Nox) := by
  have hder : HasDerivAt (fun t ↦ √(l0 ^ 2 + n * DX * cc / Nox * t)) _ t :=
    (((hasDerivAt_id' _).const_mul (n * DX * cc / Nox)).const_add (l0 ^ 2)).sqrt (by positivity)
  rw [hder.deriv]
  ring

/-- With the logarithm of the pressure p equal to (2/n)·(ln u + z·ln(z·u + y)) up to a constant, the pressure exponent 1/(u·d(ln p)/du) equals n/(2(1 + z·s)). Here s = z·u/(z·u + y) is the share of the holes supplied by the dissolved oxygen. -/
theorem pressure_exponent_with_fixed_centres (n z u y : ℝ) (hn : 0 < n) (hz : 0 < z) (hu : 0 < u) (hy : 0 < y)
    (hne : u * deriv (fun u ↦ 2 / n * (log u + z * log (z * u + y))) u ≠ 0) :
    1 / (u * deriv (fun u ↦ 2 / n * (log u + z * log (z * u + y))) u) = n / (2 * (1 + z * (z * u / (z * u + y)))) := by
  have hder : HasDerivAt (fun u ↦ 2 / n * (log u + z * log (z * u + y))) _ u :=
    (((hasDerivAt_id' _).log (by positivity)).fun_add (((((hasDerivAt_id' _).const_mul z).add_const y).log (by positivity)).const_mul z)).const_mul (2 / n)
  rw [hder.deriv]
  field_simp

/-- Dividing the exponent n/2 (holes supplied by fixed centres) by the exponent n/(2(1+z)) (holes supplied by X) and subtracting one gives the charge number z. -/
theorem charge_number_from_ratio_of_exponents (n z : ℝ) (hn : 0 < n) (hz : 0 < z) :
    n / 2 / (n / (2 * (1 + z))) - 1 = z := by
  field_simp
  ring

end PressureExponentOfChargedOxygenDissolved
